import Mathlib

/-!
# Thermal lag in thermally stimulated current measurements

A diode with electron traps is warmed by a heater, and the current from the released electrons peaks at some temperature. The diode has a uniform temperature and exchanges heat only with the heater, in proportion to their temperature difference, with time constant p. Both start at temperature ta, and the heater warms at the constant rate r, so that it is at ta + r·t at time t. Tt is the diode's temperature at time t.

For the current peak, A is the diode's temperature there, B is the derivative of this peak temperature with respect to ln r, and L = r·p is the lag of the diode behind the heater after the initial transient. The heater then reads A + L at the peak. Plotting ln((A + L)²/r) against 1/(A + L) gives the local slope (A + L)²/(B + L) − 2(A + L), which is the apparent trap energy divided by Boltzmann's constant.
-/

open Real

namespace ThermalLagInThermallyStimulatedCurrent

/-- The diode temperature ta + r·t − r·p·(1 − exp(−t/p)) satisfies the heat exchange equation: p times its time derivative equals the heater temperature minus the diode temperature. -/
theorem diode_temperature_satisfies_heat_exchange_equation (ta r t p Tt : ℝ) (hta : 0 < ta) (hr : 0 < r) (ht : 0 < t) (hp : 0 < p)
    (eTt : Tt = ta + r * t - r * p * (1 - exp ((-t) / p))) :
    p * deriv (fun t ↦ ta + r * t - r * p * (1 - exp ((-t) / p))) t = ta + r * t - Tt := by
  subst eTt
  have hder : HasDerivAt (fun t ↦ ta + r * t - r * p * (1 - exp ((-t) / p))) _ t :=
    (((hasDerivAt_id' _).const_mul r).const_add ta).fun_sub ((((hasDerivAt_id' _).fun_neg.div_const p).exp.const_sub 1).const_mul (r * p))
  rw [hder.deriv]
  field_simp
  ring

/-- With A and B held fixed, the derivative of the apparent trap energy divided by Boltzmann's constant with respect to the lag L is −(u − 1)² − 1, where u = (A + L)/(B + L). -/
theorem deriv_apparent_energy_over_k_wrt_lag (A B L : ℝ) (hA : 0 < A) (hB : 0 < B) (hL : 0 < L) :
    deriv (fun L ↦ (A + L) ^ 2 / (B + L) - 2 * (A + L)) L = (-((A + L) / (B + L) - 1) ^ 2) - 1 := by
  have hder : HasDerivAt (fun L ↦ (A + L) ^ 2 / (B + L) - 2 * (A + L)) _ L :=
    ((((hasDerivAt_id' _).const_add A).fun_pow 2).fun_div ((hasDerivAt_id' _).const_add B) (by positivity)).fun_sub (((hasDerivAt_id' _).const_add A).const_mul 2)
  rw [hder.deriv]
  field_simp
  ring

end ThermalLagInThermallyStimulatedCurrent
